import Mathlib

/-!
# Saturation of an avalanche-diode array

A light pulse falls on an array of square avalanche-diode cells. Each cell has pitch p (its side length) and a central active square of width w, surrounded by a dead border of width g on every side, so p = w + 2g. The photon density n is the mean number of photons per unit area in the pulse, counted over active and dead surface alike. Photons arrive independently and uniformly, with Poisson-distributed numbers per cell. A photon on the active square of an armed cell starts an avalanche with probability P; one on the border starts none. All cells are armed at the start, and each fires at most once. The saturation density 1/(P(p − 2g)²) is the photon density at which a mean of one photon per cell would start an avalanche in an armed cell.
-/

open Real

namespace SaturationOfAnAvalancheDiodeArray

/-- The number of fired cells per unit area, (1 − exp(−nPw²))/(w + 2g)², has the derivative Pw²/(w + 2g)² with respect to the photon density n at n = 0. -/
theorem initial_slope_of_fired_cell_density (P w g : ℝ) (hP : 0 < P) (hw : 0 < w) (hg : 0 < g) :
    deriv (fun n ↦ (1 - exp ((-n) * P * w ^ 2)) / (w + 2 * g) ^ 2) 0 = P * w ^ 2 / (w + 2 * g) ^ 2 := by
  have hder : HasDerivAt (fun n ↦ (1 - exp ((-n) * P * w ^ 2)) / (w + 2 * g) ^ 2) _ 0 :=
    ((((hasDerivAt_id' _).fun_neg.mul_const P).mul_const (w ^ 2)).exp.const_sub 1).div_const ((w + 2 * g) ^ 2)
  rw [hder.deriv]
  norm_num

/-- With g and P held fixed, the derivative of the saturation density 1/(P(p − 2g)²) with respect to the pitch p, multiplied by p and divided by the saturation density, equals −2p/(p − 2g). -/
theorem log_log_slope_of_saturation_density_vs_pitch_at_fixed_border (P g p : ℝ) (hP : 0 < P) (hg : 0 < g) (hp : 0 < p) (hne : P * (p - 2 * g) ^ 2 ≠ 0)
    (hne1 : p - 2 * g ≠ 0) :
    p * deriv (fun p ↦ 1 / (P * (p - 2 * g) ^ 2)) p * P * (p - 2 * g) ^ 2 = (-2) * p / (p - 2 * g) := by
  have hder : HasDerivAt (fun p ↦ 1 / (P * (p - 2 * g) ^ 2)) _ p :=
    (hasDerivAt_const _ 1).fun_div ((((hasDerivAt_id' _).sub_const (2 * g)).fun_pow 2).const_mul P) hne
  rw [hder.deriv]
  field_simp
  ring

end SaturationOfAnAvalancheDiodeArray
